import Mathlib

/-!
# Three-junction flux qubit with loop inductance: potential derivatives and kinetic energy

A superconducting loop of inductance L contains three Josephson junctions. Junctions 1 and 2 have critical current I_c and capacitance C; junction 3 has aa times both. The junction phases are p1, p2, p3; ff is the applied flux in units of Φ₀ = h/2e, and b = 2πLI_c/Φ₀. With χ = p1+p2+p3−2π·ff, the potential in units of E_J = Φ₀I_c/2π is −cos(p1)−cos(p2)−aa·cos(p3)+χ²/(2b). The last term is the magnetic energy; counting it twice wrongly gives χ²/b.

At ff = 1/2, stationary points with p1 = p2 = x satisfy g(x) = 0, where g(x) = aa·sin(2x+b·sin(x))−sin(x).

In the kinetic-energy theorem, x, y, w instead denote the time derivatives of coordinates X, Y, χ, defined at ff = 1/2 by p1 = X+aχ+Y, p2 = X+aχ−Y, p3 = π−2X+(1−2a)χ, with a = aa/(1+2·aa). All free variables are assumed positive.
-/

open Real

namespace ThreeJunctionFluxQubitWithLoop

/-- For the wrong potential, in which the magnetic energy is counted twice, the partial derivative with respect to p1 is sin p1 + 2χ/b, in units of E_J. -/
theorem double_counted_potential_deriv_first_phase (b aa ff p1 p2 p3 : ℝ) (hb : 0 < b) (haa : 0 < aa) (hff : 0 < ff) (hp1 : 0 < p1)
    (hp2 : 0 < p2) (hp3 : 0 < p3) :
    deriv (fun p1 ↦ (-cos p1) - cos p2 - aa * cos p3 + (p1 + p2 + p3 - 2 * π * ff) ^ 2 / b) p1 = sin p1 + 2 * (p1 + p2 + p3 - 2 * π * ff) / b := by
  have hder : HasDerivAt (fun p1 ↦ (-cos p1) - cos p2 - aa * cos p3 + (p1 + p2 + p3 - 2 * π * ff) ^ 2 / b) _ p1 :=
    (((hasDerivAt_id' _).cos.fun_neg.sub_const (cos p2)).sub_const (aa * cos p3)).fun_add ((((((hasDerivAt_id' _).add_const p2).add_const p3).sub_const (2 * π * ff)).fun_pow 2).div_const b)
  rw [hder.deriv]
  ring

/-- For the correct potential, in which the magnetic energy is counted once, the partial derivative with respect to p3 is aa·sin p3 + χ/b, in units of E_J. -/
theorem potential_deriv_third_phase (b aa ff p1 p2 p3 : ℝ) (hb : 0 < b) (haa : 0 < aa) (hff : 0 < ff) (hp1 : 0 < p1)
    (hp2 : 0 < p2) (hp3 : 0 < p3) :
    deriv (fun p3 ↦ (-cos p1) - cos p2 - aa * cos p3 + (p1 + p2 + p3 - 2 * π * ff) ^ 2 / (2 * b)) p3 = aa * sin p3 + (p1 + p2 + p3 - 2 * π * ff) / b := by
  have hder : HasDerivAt (fun p3 ↦ (-cos p1) - cos p2 - aa * cos p3 + (p1 + p2 + p3 - 2 * π * ff) ^ 2 / (2 * b)) _ p3 :=
    (((hasDerivAt_id' _).cos.const_mul aa).const_sub ((-cos p1) - cos p2)).fun_add (((((hasDerivAt_id' _).const_add (p1 + p2)).sub_const (2 * π * ff)).fun_pow 2).div_const (2 * b))
  rw [hder.deriv]
  ring

/-- The function g, whose zeros give the stationary points with p1 = p2 at half a flux quantum, has slope aa·(2 + b) − 1 at the currentless state x = 0. -/
theorem stationarity_function_slope_at_zero (b aa : ℝ) (hb : 0 < b) (haa : 0 < aa) :
    deriv (fun x ↦ aa * sin (2 * x + b * sin x) - sin x) 0 = aa * (2 + b) - 1 := by
  have hder : HasDerivAt (fun x ↦ aa * sin (2 * x + b * sin x) - sin x) _ 0 :=
    ((((hasDerivAt_id' _).const_mul 2).fun_add ((hasDerivAt_id' _).sin.const_mul b)).sin.const_mul aa).fun_sub (hasDerivAt_id' _).sin
  rw [hder.deriv]
  norm_num

/-- The kinetic energy in units of (C/2)(Φ₀/2π)², the sum of the squared phase velocities with weights 1, 1 and aa, equals (2 + 4·aa)·x² + 2y² + aa/(1 + 2·aa)·w². It has no cross terms in the velocities x, y, w. -/
theorem kinetic_energy_diagonal_in_new_coordinates (x y w aa : ℝ) (hx : 0 < x) (hy : 0 < y) (hw : 0 < w) (haa : 0 < aa) :
    (x + aa / (1 + 2 * aa) * w + y) ^ 2 + (x + aa / (1 + 2 * aa) * w - y) ^ 2 + aa * ((-2) * x + (1 - 2 * aa / (1 + 2 * aa)) * w) ^ 2 = (2 + 4 * aa) * x ^ 2 + 2 * y ^ 2 + aa / (1 + 2 * aa) * w ^ 2 := by
  field_simp
  ring

end ThreeJunctionFluxQubitWithLoop
